import Mathlib

/-!
# Algebraic steps from the Rosenfeld formula to the Drude form of optical rotation

Light passes through randomly oriented molecules with clamped nuclei. Below the first excitation, to first order in the field and in molecular size over wavelength, the optical rotation is proportional to f·w²·β. Here β = (2/(3ħ)) Σₙ Rₙ/(wn² − w²) is Rosenfeld's parameter, and the rotatory strengths Rₙ sum to zero.

The light has angular frequency w, excitation n has angular frequency wn, and a is that of a reference excitation, such as the lowest. The vacuum wavelengths lam and lamn belong to w and wn, so 2π/lam = w/c and 2π/lamn = wn/c.

Each molecule feels the Lorentz local field, and x = Nαₑ/(3ε₀), with number density N and mean polarisability αₑ. The local-field factor is f = 1/(1 − x), and the mean refractive index nᵣ is defined by nᵣ² = 1 + 3x/(1 − x).
-/

open Real

namespace AlgebraicStepsFromTheRosenfeldFormula

/-- For light resonant with neither excitation, the frequency factor 1/(wn² − w²) of excitation n minus that of the reference excitation equals −(wn² − a²)/[(wn² − w²)(a² − w²)]. -/
theorem difference_of_rosenfeld_frequency_factors (wn w a : ℝ) (hwn : 0 < wn) (hw : 0 < w) (ha : 0 < a) (hne : wn ^ 2 - w ^ 2 ≠ 0)
    (hne1 : a ^ 2 - w ^ 2 ≠ 0) (hne2 : (wn ^ 2 - w ^ 2) * (a ^ 2 - w ^ 2) ≠ 0) :
    1 / (wn ^ 2 - w ^ 2) - 1 / (a ^ 2 - w ^ 2) = (-(wn ^ 2 - a ^ 2)) / ((wn ^ 2 - w ^ 2) * (a ^ 2 - w ^ 2)) := by
  field_simp
  ring

/-- For positive x ≠ 1 and nᵣ² = 1 + 3x/(1 − x), the quantity (nᵣ² + 2)/3 equals the Lorentz local-field factor 1/(1 − x). -/
theorem local_field_factor_from_refractive_index (x : ℝ) (hx : 0 < x) (hne : 1 - x ≠ 0) :
    (1 + 3 * x / (1 - x) + 2) / 3 = 1 / (1 - x) := by
  field_simp
  ring

/-- Off resonance, the dispersion factor w²/(wn² − w²), written with w/c = 2π/lam and wn/c = 2π/lamn, equals lamn²/(lam² − lamn²). -/
theorem dispersion_factor_in_wavelengths (lam lamn : ℝ) (hlam : 0 < lam) (hlamn : 0 < lamn)
    (hne : (2 * π / lamn) ^ 2 - (2 * π / lam) ^ 2 ≠ 0) (hne1 : lam ^ 2 - lamn ^ 2 ≠ 0) :
    (2 * π / lam) ^ 2 / ((2 * π / lamn) ^ 2 - (2 * π / lam) ^ 2) = lamn ^ 2 / (lam ^ 2 - lamn ^ 2) := by
  field_simp

/-- Off resonance, the Drude factor 1/(lam² − lamn²) is exactly the inverse-square term 1/lam² plus the remainder lamn²/[lam²(lam² − lamn²)]. -/
theorem drude_factor_eq_inverse_square_plus_remainder (lam lamn : ℝ) (hlam : 0 < lam) (hlamn : 0 < lamn) (hne : lam ^ 2 - lamn ^ 2 ≠ 0)
    (hne1 : lam ^ 2 * (lam ^ 2 - lamn ^ 2) ≠ 0) :
    1 / (lam ^ 2 - lamn ^ 2) = 1 / lam ^ 2 + lamn ^ 2 / (lam ^ 2 * (lam ^ 2 - lamn ^ 2)) := by
  field_simp
  ring

end AlgebraicStepsFromTheRosenfeldFormula
